import Mathlib

/-!
# Heat flow and thermal distortion of an edge-cooled plate

A long, free, isotropic elastic plate of thickness d and width 2b steadily absorbs the uniform power q per unit area on its front face z = d/2. It loses heat only through its long edges x = ±b, uniformly over the thickness. x runs across the width, y along the length, z through the thickness from the mid-plane. k is the thermal conductivity, al the expansion coefficient, Y Young's modulus, nu Poisson's ratio. Temperature rises count from the stress-free state: Tr is the local rise, Th its average over the thickness, Te the value of Th at the edges, and gz = Tr − Th. The only stress is sig, along y; the strain along y is A0 + kap·z. A pattern on the front face covers −a ≤ x ≤ a; the least-squares line for x³ there is 3a²x/5.
-/

open Real

namespace HeatFlowAndThermalDistortionOf

/-- The heat leaving through the edge x = b per unit length is q·b, the power absorbed by half the width. -/
theorem edge_heat_flow_eq_power_absorbed_by_half_width (b d q k Te z : ℝ) (hb : 0 < b) (hd : 0 < d) (hq : 0 < q) (hk : 0 < k) (hTe : 0 < Te) :
    (-k) * d * deriv (fun x ↦ Te + q * (b ^ 2 - x ^ 2) / (2 * k * d) + q / (2 * k * d) * ((z + d / 2) ^ 2 - d ^ 2 / 3)) b = q * b := by
  have hder : HasDerivAt (fun x ↦ Te + q * (b ^ 2 - x ^ 2) / (2 * k * d) + q / (2 * k * d) * ((z + d / 2) ^ 2 - d ^ 2 / 3)) _ b :=
    ((((((hasDerivAt_id' _).fun_pow 2).const_sub (b ^ 2)).const_mul q).div_const (2 * k * d)).const_add Te).add_const (q / (2 * k * d) * ((z + d / 2) ^ 2 - d ^ 2 / 3))
  rw [hder.deriv]
  field_simp
  ring

/-- For the temperature field of the plate, no heat flows through the back face z = −d/2. -/
theorem back_face_heat_flux_eq_zero (b d q k Te x : ℝ) (hb : 0 < b) (hd : 0 < d) (hq : 0 < q) (hk : 0 < k) (hTe : 0 < Te) :
    k * deriv (fun z ↦ Te + q * (b ^ 2 - x ^ 2) / (2 * k * d) + q / (2 * k * d) * ((z + d / 2) ^ 2 - d ^ 2 / 3)) ((-d) / 2) = 0 := by
  have hder : HasDerivAt (fun z ↦ Te + q * (b ^ 2 - x ^ 2) / (2 * k * d) + q / (2 * k * d) * ((z + d / 2) ^ 2 - d ^ 2 / 3)) _ ((-d) / 2) :=
    (((((hasDerivAt_id' _).add_const (d / 2)).fun_pow 2).sub_const (d ^ 2 / 3)).const_mul (q / (2 * k * d))).const_add (Te + q * (b ^ 2 - x ^ 2) / (2 * k * d))
  rw [hder.deriv]
  ring

/-- For the temperature field of the plate, the heat flux entering through the front face z = d/2 is q. -/
theorem front_face_heat_flux_eq_absorbed_power (b d q k Te x : ℝ) (hb : 0 < b) (hd : 0 < d) (hq : 0 < q) (hk : 0 < k) (hTe : 0 < Te) :
    k * deriv (fun z ↦ Te + q * (b ^ 2 - x ^ 2) / (2 * k * d) + q / (2 * k * d) * ((z + d / 2) ^ 2 - d ^ 2 / 3)) (d / 2) = q := by
  have hder : HasDerivAt (fun z ↦ Te + q * (b ^ 2 - x ^ 2) / (2 * k * d) + q / (2 * k * d) * ((z + d / 2) ^ 2 - d ^ 2 / 3)) _ (d / 2) :=
    (((((hasDerivAt_id' _).add_const (d / 2)).fun_pow 2).sub_const (d ^ 2 / 3)).const_mul (q / (2 * k * d))).const_add (Te + q * (b ^ 2 - x ^ 2) / (2 * k * d))
  rw [hder.deriv]
  field_simp
  ring

/-- The displacement (A0 + kap·z)·y along the length has a strain equal to the thermal expansion al·Tr plus the elastic strain sig/Y. -/
theorem longitudinal_displacement_satisfies_hooke_law (b d q k al Te Y x y z Th gz Tr A0 kap sig : ℝ) (hb : 0 < b) (hd : 0 < d) (hq : 0 < q)
    (hk : 0 < k) (hal : 0 < al) (hTe : 0 < Te) (hY : 0 < Y)
    (eTh : Th = Te + q * (b ^ 2 - x ^ 2) / (2 * k * d))
    (egz : gz = q / (2 * k * d) * ((z + d / 2) ^ 2 - d ^ 2 / 3)) (eTr : Tr = Th + gz)
    (eA0 : A0 = al * (Te + q * b ^ 2 / (3 * k * d))) (ekap : kap = al * q / (2 * k))
    (esig : sig = Y * (A0 + kap * z - al * Tr)) :
    deriv (fun y ↦ (al * (Te + q * b ^ 2 / (3 * k * d)) + al * q / (2 * k) * z) * y) y = al * Tr + sig / Y := by
  subst esig ekap eA0 eTr egz eTh
  have hder : HasDerivAt (fun y ↦ (al * (Te + q * b ^ 2 / (3 * k * d)) + al * q / (2 * k) * z) * y) _ y :=
    (hasDerivAt_id' _).const_mul (al * (Te + q * b ^ 2 / (3 * k * d)) + al * q / (2 * k) * z)
  rw [hder.deriv]
  field_simp
  ring

/-- On the front face, the coefficient of the linear term in the displacement across the width equals al·Te + (al·q/(k·d))·((3 + nu)·b²/6 + (4 + nu)·d²/12). -/
theorem front_face_magnification_formula (b d q k al nu Te : ℝ) (hb : 0 < b) (hd : 0 < d) (hq : 0 < q) (hk : 0 < k) (hal : 0 < al)
    (hnu : 0 < nu) (hTe : 0 < Te) :
    (1 + nu) * al * (Te + q * b ^ 2 / (2 * k * d) + q / (2 * k * d) * ((d / 2 + d / 2) ^ 2 - d ^ 2 / 3)) - nu * (al * (Te + q * b ^ 2 / (3 * k * d)) + al * q / (2 * k) * (d / 2)) = al * Te + al * q / (k * d) * ((3 + nu) * b ^ 2 / 6 + (4 + nu) * d ^ 2 / 12) := by
  field_simp
  ring

/-- At x = a/√5, x³ minus its least-squares line equals −2a³/(5√5). -/
theorem cubic_residual_at_pattern_half_width_div_sqrt_five (a : ℝ) (ha : 0 < a) :
    (a / √5) ^ 3 - 3 * a ^ 2 * (a / √5) / 5 = (-2) * a ^ 3 / (5 * √5) := by
  field_simp
  rw [Real.sq_sqrt (by positivity)]
  ring

/-- At the pattern edge x = a, x³ minus its least-squares line equals 2a³/5. -/
theorem cubic_residual_at_pattern_edge (a : ℝ) (ha : 0 < a) :
    a ^ 3 - 3 * a ^ 2 * a / 5 = 2 * a ^ 3 / 5 := by
  ring

end HeatFlowAndThermalDistortionOf
